import Mathlib

/-!
# Impact ionisation and hole capture in compensated Ge:Ga

Gallium-doped germanium contains acceptors of density na and compensating donors of lower density nd. The crystal is uniform and neutral, every donor is ionised, and there are no free electrons and no thermal or optical generation. Free holes of density p ionise neutral acceptors by impact (coefficient a) and are captured by ionised acceptors (coefficient b). Neutrality makes the density of ionised acceptors nd + p; that of neutral ones is na − nd − p. The time derivative of p is rate, and ps = (a(na − nd) − b·nd)/(a + b). For comparison, a faulty balance takes the ionised acceptors to number only p; its non-zero steady hole density is pw = a(na − nd)/(a + b). The compensation ratio nd/na is kap. Breakdown has its threshold where a(na − nd) = b·nd.
-/

open Real

namespace ImpactIonisationAndHoleCaptureIn

/-- In the faulty balance, which counts only as many ionised acceptors as free holes, impact ionisation and capture cancel at the hole density pw. -/
theorem faulty_balance_stationary_at_pw (a b na nd pw : ℝ) (ha : 0 < a) (hb : 0 < b) (hna : 0 < na) (hnd : 0 < nd)
    (epw : pw = a * (na - nd) / (a + b)) :
    a * pw * (na - nd - pw) - b * pw * pw = 0 := by
  subst epw
  field_simp
  ring

/-- If the neutral acceptors number na − nd − p and the ionised ones only p, their sum falls short of the acceptor density na by the donor density nd. -/
theorem faulty_acceptor_count_short_by_donor_density (na nd p : ℝ) (hna : 0 < na) (hnd : 0 < nd) (hp : 0 < p) :
    na - (na - nd - p + p) = nd := by
  ring

/-- With nd + p ionised acceptors, the rate of change of the hole density equals (a + b)·p·(ps − p). -/
theorem hole_rate_factorised (a b na nd p ps rate : ℝ) (ha : 0 < a) (hb : 0 < b) (hna : 0 < na) (hnd : 0 < nd)
    (hp : 0 < p) (eps : ps = (a * (na - nd) - b * nd) / (a + b))
    (erate : rate = a * p * (na - nd - p) - b * p * (nd + p)) :
    rate = (a + b) * p * (ps - p) := by
  subst erate eps
  field_simp
  ring

/-- At zero hole density, the derivative of the rate with respect to the hole density is a(na − nd) − b·nd. -/
theorem deriv_hole_rate_at_zero_density (a b na nd : ℝ) (ha : 0 < a) (hb : 0 < b) (hna : 0 < na) (hnd : 0 < nd) :
    deriv (fun p ↦ a * p * (na - nd - p) - b * p * (nd + p)) 0 = a * (na - nd) - b * nd := by
  have hder : HasDerivAt (fun p ↦ a * p * (na - nd - p) - b * p * (nd + p)) _ 0 :=
    (((hasDerivAt_id' _).const_mul a).fun_mul ((hasDerivAt_id' _).const_sub (na - nd))).fun_sub (((hasDerivAt_id' _).const_mul b).fun_mul ((hasDerivAt_id' _).const_add nd))
  rw [hder.deriv]
  ring

/-- At the hole density ps, the derivative of the rate with respect to the hole density is −(a(na − nd) − b·nd). -/
theorem deriv_hole_rate_at_ps (a b na nd ps : ℝ) (ha : 0 < a) (hb : 0 < b) (hna : 0 < na) (hnd : 0 < nd)
    (eps : ps = (a * (na - nd) - b * nd) / (a + b)) :
    deriv (fun p ↦ a * p * (na - nd - p) - b * p * (nd + p)) ps = -(a * (na - nd) - b * nd) := by
  subst eps
  have hder : HasDerivAt (fun p ↦ a * p * (na - nd - p) - b * p * (nd + p)) _ ((a * (na - nd) - b * nd) / (a + b)) :=
    (((hasDerivAt_id' _).const_mul a).fun_mul ((hasDerivAt_id' _).const_sub (na - nd))).fun_sub (((hasDerivAt_id' _).const_mul b).fun_mul ((hasDerivAt_id' _).const_add nd))
  rw [hder.deriv]
  field_simp
  ring

/-- The threshold value kap/(1 − kap) of the coefficient ratio a/b has the derivative 1/(1 − kap)² with respect to the compensation ratio kap. -/
theorem deriv_threshold_ratio_wrt_compensation (kap : ℝ) (hkap : 0 < kap) (hne : 1 - kap ≠ 0) (hne1 : (1 - kap) ^ 2 ≠ 0) :
    deriv (fun kap ↦ kap / (1 - kap)) kap = 1 / (1 - kap) ^ 2 := by
  have hder : HasDerivAt (fun kap ↦ kap / (1 - kap)) _ kap :=
    (hasDerivAt_id' _).fun_div ((hasDerivAt_id' _).const_sub 1) hne
  rw [hder.deriv]
  ring

/-- The hole density pw of the faulty balance exceeds ps by nd/(1 + a/b). -/
theorem faulty_density_excess_over_ps (a b na nd ps pw : ℝ) (ha : 0 < a) (hb : 0 < b) (hna : 0 < na) (hnd : 0 < nd)
    (eps : ps = (a * (na - nd) - b * nd) / (a + b)) (epw : pw = a * (na - nd) / (a + b)) :
    pw - ps = nd / (1 + a / b) := by
  subst epw eps
  field_simp
  ring

/-- At the breakdown threshold, where a = b·nd/(na − nd), the faulty balance's hole density a(na − nd)/(a + b) equals nd(1 − nd/na). -/
theorem faulty_density_at_threshold (b na nd : ℝ) (hb : 0 < b) (hna : 0 < na) (hnd : 0 < nd)
    (hne : b * nd / (na - nd) + b ≠ 0) (hne1 : na - nd ≠ 0) :
    b * nd / (na - nd) * (na - nd) / (b * nd / (na - nd) + b) = nd * (1 - nd / na) := by
  grind

end ImpactIonisationAndHoleCaptureIn
